import Mathlib

/-!
# Dislocation multiplication in a temperature spike

A wafer under constant shear stress is heated linearly to a peak temperature and cooled linearly back to its starting temperature. Its mobile dislocations multiply at a rate proportional to their density, their glide speed and the stress. The glide speed is proportional to the Arrhenius factor exp(−q/y), where y is the absolute temperature and q is the activation energy of glide divided by the Boltzmann constant. Annihilation, pinning and back stress are left out.

The logarithm of the ratio of final to initial dislocation density is then proportional to the integral of exp(−q/y) over y from the starting temperature to the peak. The value of y²/q · exp(−q/y) at the peak is an upper bound for this integral. The first theorem concerns this expression at any temperature y. In the second, y is the peak temperature.
-/

open Real

namespace DislocationMultiplicationInATemperatureSpike

/-- The derivative of y²/q · exp(−q/y) with respect to the temperature y is the Arrhenius factor exp(−q/y) times 1 + 2y/q. -/
theorem temperature_derivative_of_integral_bound (y q : ℝ) (hy : 0 < y) (hq : 0 < q) :
    deriv (fun y ↦ y ^ 2 / q * exp ((-q) / y)) y = exp ((-q) / y) * (1 + 2 * y / q) := by
  have hder : HasDerivAt (fun y ↦ y ^ 2 / q * exp ((-q) / y)) _ y :=
    (((hasDerivAt_id' _).fun_pow 2).div_const q).fun_mul ((hasDerivAt_const _ (-q)).fun_div (hasDerivAt_id' _) (by positivity)).exp
  rw [hder.deriv]
  field_simp
  ring

/-- The logarithmic derivative of y² · exp(−q/y) with respect to the logarithm of the peak temperature y, at fixed q, is 2 + q/y. -/
theorem logarithmic_sensitivity_to_peak_temperature (y q : ℝ) (hy : 0 < y) (hq : 0 < q) :
    y * deriv (fun y ↦ log (y ^ 2 * exp ((-q) / y))) y = 2 + q / y := by
  have hder : HasDerivAt (fun y ↦ log (y ^ 2 * exp ((-q) / y))) _ y :=
    (((hasDerivAt_id' _).fun_pow 2).fun_mul ((hasDerivAt_const _ (-q)).fun_div (hasDerivAt_id' _) (by positivity)).exp).log (by positivity)
  rw [hder.deriv]
  field_simp
  ring

end DislocationMultiplicationInATemperatureSpike
